import Mathlib

/-!
# First- and second-order sintering laws for supported Pd nanocrystals

Pd nanocrystals on an Al₂O₃ film sinter in H₂ at constant temperature. Their dispersion D, the number of surface Pd atoms divided by the number of all Pd atoms, falls from D₀ towards a constant residual value D_eq, with D₀ > D_eq > 0. The model's rate law is −dD/dt = k_s·(D − D_eq)^m, where m is the order. Since D_eq is constant, the law can be written for the excess dispersion D − D_eq. In the theorems, t is the annealing time, g0 is the initial excess D₀ − D_eq, and kk is the rate constant k_s of the order in question, m = 1 or m = 2. All three are positive.
-/

open Real

namespace FirstAndSecondOrderSinteringLaws

/-- The excess dispersion g0·exp(−kk·t) satisfies the sintering law of order one: it decreases at a rate equal to kk times its current value. -/
theorem exponential_decay_satisfies_first_order_sintering_law (t kk g0 : ℝ) (ht : 0 < t) (hkk : 0 < kk) (hg0 : 0 < g0) :
    -deriv (fun t ↦ g0 * exp ((-kk) * t)) t = kk * (g0 * exp ((-kk) * t)) := by
  have hder : HasDerivAt (fun t ↦ g0 * exp ((-kk) * t)) _ t :=
    ((hasDerivAt_id' _).const_mul (-kk)).exp.const_mul g0
  rw [hder.deriv]
  ring

/-- The excess dispersion 1/(1/g0 + kk·t) satisfies the sintering law of order two: it decreases at a rate equal to kk times the square of its current value. -/
theorem reciprocal_decay_satisfies_second_order_sintering_law (t kk g0 : ℝ) (ht : 0 < t) (hkk : 0 < kk) (hg0 : 0 < g0) :
    -deriv (fun t ↦ 1 / (1 / g0 + kk * t)) t = kk * (1 / (1 / g0 + kk * t)) ^ 2 := by
  have hder : HasDerivAt (fun t ↦ 1 / (1 / g0 + kk * t)) _ t :=
    (hasDerivAt_const _ 1).fun_div (((hasDerivAt_id' _).const_mul kk).const_add (1 / g0)) (by positivity)
  rw [hder.deriv]
  field_simp
  ring

end FirstAndSecondOrderSinteringLaws
